import Mathlib

/-!
# Cyclic etching of tungsten: oxide growth and process time per unit oxide thickness

In this model, tungsten is etched in cycles of oxidation, purge, fluorination and purge. Each oxidation grows a planar oxide of thickness xx on bare metal; fluorination removes it completely. The oxidant, at fixed concentration CC just inside the oxide's outer surface, crosses it quasi-steadily with diffusivity DD and reacts at the metal with first-order rate constant kk. A unit volume of oxide takes NN oxidant molecules. With AA = 2·DD/kk and BB = 2·DD·CC/NN, growing thickness xx takes the time (xx² + AA·xx)/BB. The fixed overhead time per cycle, ov, comprises both purges and a fixed-length fluorination; if fluorination instead ends once the oxide, removed at speed vv, is gone, ov comprises only the purges. XX is the total oxide thickness grown in nn cycles (nn is treated as real); xx, yy, zz together denote the oxide thicknesses of three cycles.
-/

open Real

namespace CyclicEtchingOfTungstenOxideGrowth

/-- With the oxidant concentration DD·CC/(DD + kk·xx) at the metal, the diffusive flux through the oxide equals the rate per unit area at which the first-order reaction consumes oxidant. -/
theorem diffusive_flux_eq_reaction_flux (xx DD kk CC : ℝ) (hxx : 0 < xx) (hDD : 0 < DD) (hkk : 0 < kk) (hCC : 0 < CC) :
    DD * (CC - DD * CC / (DD + kk * xx)) / xx = kk * DD * CC / (DD + kk * xx) := by
  field_simp
  ring

/-- The oxidant flux divided by NN, which is the growth speed of the oxide, equals BB/(2·xx + AA), with AA and BB written out as 2·DD/kk and 2·DD·CC/NN. -/
theorem oxide_growth_speed_from_flux (xx DD kk CC NN : ℝ) (hxx : 0 < xx) (hDD : 0 < DD) (hkk : 0 < kk) (hCC : 0 < CC)
    (hNN : 0 < NN) :
    kk * DD * CC / (DD + kk * xx) / NN = 2 * DD * CC / NN / (2 * xx + 2 * DD / kk) := by
  field_simp
  ring

/-- The part AA·xx/BB of the oxidation time, with AA and BB written out, equals NN·xx/(kk·CC), which does not contain the diffusivity. -/
theorem reaction_time_independent_of_diffusivity (xx DD kk CC NN : ℝ) (hxx : 0 < xx) (hDD : 0 < DD) (hkk : 0 < kk) (hCC : 0 < CC)
    (hNN : 0 < NN) :
    2 * DD / kk * xx / (2 * DD * CC / NN) = NN * xx / (kk * CC) := by
  field_simp

/-- The oxide thickness divided by the cycle length, oxidation time plus overhead, equals BB·xx/(xx² + AA·xx + BB·ov). -/
theorem mean_oxide_removal_rate_eq (xx AA BB ov : ℝ) (hxx : 0 < xx) (hAA : 0 < AA) (hBB : 0 < BB) (hov : 0 < ov) :
    xx / ((xx ^ 2 + AA * xx) / BB + ov) = BB * xx / (xx ^ 2 + AA * xx + BB * ov) := by
  field_simp

/-- The process time per unit oxide thickness is the sum of an overhead term ov/xx, a reaction term AA/BB and a diffusion term xx/BB. -/
theorem time_per_thickness_eq_overhead_add_reaction_add_diffusion (xx AA BB ov : ℝ) (hxx : 0 < xx) (hAA : 0 < AA) (hBB : 0 < BB) (hov : 0 < ov) :
    (xx ^ 2 + AA * xx + BB * ov) / (BB * xx) = ov / xx + AA / BB + xx / BB := by
  field_simp
  ring

/-- The derivative of the process time per unit oxide thickness with respect to the thickness xx is 1/BB − ov/xx², which does not contain AA. -/
theorem deriv_time_per_thickness (xx AA BB ov : ℝ) (hxx : 0 < xx) (hAA : 0 < AA) (hBB : 0 < BB) (hov : 0 < ov) :
    deriv (fun xx ↦ ov / xx + AA / BB + xx / BB) xx = 1 / BB - ov / xx ^ 2 := by
  have hder : HasDerivAt (fun xx ↦ ov / xx + AA / BB + xx / BB) _ xx :=
    (((hasDerivAt_const _ ov).fun_div (hasDerivAt_id' _) (by positivity)).add_const (AA / BB)).fun_add ((hasDerivAt_id' _).div_const BB)
  rw [hder.deriv]
  ring

/-- For three oxide layers, the sum of the squared thicknesses equals one third of the squared total thickness plus the sum of the squared deviations from the mean thickness. -/
theorem sum_sq_three_thicknesses_eq_mean_part_add_deviations (xx yy zz : ℝ) (hxx : 0 < xx) (hyy : 0 < yy) (hzz : 0 < zz) :
    xx ^ 2 + yy ^ 2 + zz ^ 2 = (xx + yy + zz) ^ 2 / 3 + (xx - (xx + yy + zz) / 3) ^ 2 + (yy - (xx + yy + zz) / 3) ^ 2 + (zz - (xx + yy + zz) / 3) ^ 2 := by
  ring

/-- The total time of nn cycles, each growing the oxide thickness XX/nn, is nn·ov + AA·XX/BB + XX²/(nn·BB). -/
theorem total_time_of_equal_cycles (AA BB ov nn XX : ℝ) (hAA : 0 < AA) (hBB : 0 < BB) (hov : 0 < ov) (hnn : 0 < nn)
    (hXX : 0 < XX) :
    nn * (ov + ((XX / nn) ^ 2 + AA * XX / nn) / BB) = nn * ov + AA * XX / BB + XX ^ 2 / (nn * BB) := by
  field_simp
  ring

/-- When the same total oxide thickness XX is grown in nn + 1 equal cycles instead of nn, the overhead and diffusion parts of the total time together change by ov·[1 − ν²/(nn·(nn + 1))], where ν² = XX²/(BB·ov). -/
theorem time_change_on_adding_one_cycle (BB ov nn XX : ℝ) (hBB : 0 < BB) (hov : 0 < ov) (hnn : 0 < nn) (hXX : 0 < XX) :
    (nn + 1) * ov + XX ^ 2 / ((nn + 1) * BB) - (nn * ov + XX ^ 2 / (nn * BB)) = ov * (1 - XX ^ 2 / (BB * ov) / (nn * (nn + 1))) := by
  field_simp
  ring

/-- When fluorination lasts xx/vv and ov counts only the purges, the process time per unit oxide thickness is ov/xx + (AA + BB/vv)/BB + xx/BB. This is the form for fixed-length fluorination with AA + BB/vv in place of AA. -/
theorem time_per_thickness_when_fluorination_ends_with_oxide (xx AA BB ov vv : ℝ) (hxx : 0 < xx) (hAA : 0 < AA) (hBB : 0 < BB) (hov : 0 < ov)
    (hvv : 0 < vv) :
    ((xx ^ 2 + AA * xx) / BB + xx / vv + ov) / xx = ov / xx + (AA + BB / vv) / BB + xx / BB := by
  field_simp
  ring

end CyclicEtchingOfTungstenOxideGrowth
